import Mathlib

/-!
# Completion time for the oxidation of a SiC sphere

A SiC sphere of initial radius r oxidises under a dense, concentric oxide shell. O₂ diffuses quasi-steadily through the shell and reacts at the core at a rate proportional to its concentration there; CO escape adds no resistance. The O₂ diffusivity D in the oxide and the O₂ concentration C at the outer surface are constant during a run. N is the number of O₂ molecules consumed per unit volume of SiC, and k = DC/N.

u is the cube root of the oxide volume formed per SiC volume consumed. g and tau0 both denote the completion time without interface resistance, in units of r²/k. lam is the length D/kₛ, with kₛ the interface rate constant. Ts is the absolute temperature and Es the activation energy of D divided by Boltzmann's constant, so D ∝ exp(−Es/Ts).
-/

open Real

namespace CompletionTimeForTheOxidationOf

/-- The diffusion-limited completion time (u³ − u²)/(2(u³ − 1)), in units of r²/k, equals u²/(2(1 + u + u²)) when the volume ratio u³ differs from 1. -/
theorem diffusion_completion_time_closed_form (u g : ℝ) (hu : 0 < u) (hne : 2 * (u ^ 3 - 1) ≠ 0)
    (eg : g = u ^ 2 / (2 * (1 + u + u ^ 2))) :
    (u ^ 3 - u ^ 2) / (2 * (u ^ 3 - 1)) = g := by
  subst eg
  grind

/-- For a completion time proportional to tau0·r² + lam·r, the local scaling exponent d ln t/d ln r is (2·tau0 + lam/r)/(tau0 + lam/r). -/
theorem completion_time_radius_exponent (r lam tau0 : ℝ) (hr : 0 < r) (hlam : 0 < lam) (htau0 : 0 < tau0) :
    r * deriv (fun r ↦ log (tau0 * r ^ 2 + lam * r)) r = (2 * tau0 + lam / r) / (tau0 + lam / r) := by
  have hder : HasDerivAt (fun r ↦ log (tau0 * r ^ 2 + lam * r)) _ r :=
    ((((hasDerivAt_id' _).fun_pow 2).const_mul tau0).fun_add ((hasDerivAt_id' _).const_mul lam)).log (by positivity)
  rw [hder.deriv]
  field_simp
  ring

/-- For a completion time proportional to 1/D, with D ∝ exp(−Es/Ts) and all other factors independent of temperature, the derivative of its logarithm with respect to Ts is −Es/Ts². -/
theorem diffusion_completion_time_log_temperature_derivative (Es Ts : ℝ) (hEs : 0 < Es) (hTs : 0 < Ts) :
    deriv (fun Ts ↦ log (1 / exp ((-Es) / Ts))) Ts = (-Es) / Ts ^ 2 := by
  have hder : HasDerivAt (fun Ts ↦ log (1 / exp ((-Es) / Ts))) _ Ts :=
    ((hasDerivAt_const _ 1).fun_div ((hasDerivAt_const _ (-Es)).fun_div (hasDerivAt_id' _) (by positivity)).exp (by positivity)).log (by positivity)
  rw [hder.deriv]
  field_simp
  ring

end CompletionTimeForTheOxidationOf
